import Mathlib

/-!
# Elastic moduli of a solid with spherical voids in the differential scheme

An isotropic, linearly elastic solid is filled step by step with empty spherical voids. Each new void is taken to see the already porous body as a uniform medium. P is the porosity, t = −ln(1 − P), and K, G and E are the bulk, shear and Young moduli of the porous body.

nu is the Poisson ratio of the porous body. sK and sG are the Eshelby factors of a sphere, the ratio of total strain to stress-free strain, for a volume change and for a shear. The loss rates are aa = −d ln K/dt, bb = −d ln G/dt and mm = −d ln E/dt, and ff = dnu/dt is the drift rate of the Poisson ratio. n is the number per unit volume of voids with radius x.
-/

open Real

namespace ElasticModuliOfASolidWith

/-- The reciprocal of 1 − sK equals the loss rate aa of the bulk modulus, 3(1 − ν)/(2(1 − 2ν)). -/
theorem bulk_loss_rate_from_eshelby_factor (nu aa sK : ℝ) (hnu : 0 < nu) (hne : 2 * (1 - 2 * nu) ≠ 0) (hne1 : 3 * (1 - nu) ≠ 0)
    (hne2 : 1 - sK ≠ 0) (eaa : aa = 3 * (1 - nu) / (2 * (1 - 2 * nu)))
    (esK : sK = (1 + nu) / (3 * (1 - nu))) :
    1 / (1 - sK) = aa := by
  subst esK eaa
  grind

/-- The reciprocal of 1 − sG equals the loss rate bb of the shear modulus, 15(1 − ν)/(7 − 5ν). -/
theorem shear_loss_rate_from_eshelby_factor (nu bb sG : ℝ) (hnu : 0 < nu) (hne : 7 - 5 * nu ≠ 0) (hne1 : 15 * (1 - nu) ≠ 0)
    (hne2 : 1 - sG ≠ 0) (ebb : bb = 15 * (1 - nu) / (7 - 5 * nu))
    (esG : sG = 2 * (4 - 5 * nu) / (15 * (1 - nu))) :
    1 / (1 - sG) = bb := by
  subst esG ebb
  grind

/-- The loss rates of the bulk and shear moduli, weighted with (1 − 2ν)/3 and 2(1 + ν)/3, add up to the loss rate of the Young modulus, 2 + (5ν − 1)(1 − 3ν)/(2(7 − 5ν)). -/
theorem young_loss_rate_from_bulk_and_shear (nu aa bb mm : ℝ) (hnu : 0 < nu) (hne : 2 * (1 - 2 * nu) ≠ 0) (hne1 : 7 - 5 * nu ≠ 0)
    (hne2 : 2 * (7 - 5 * nu) ≠ 0) (eaa : aa = 3 * (1 - nu) / (2 * (1 - 2 * nu)))
    (ebb : bb = 15 * (1 - nu) / (7 - 5 * nu))
    (emm : mm = 2 + (5 * nu - 1) * (1 - 3 * nu) / (2 * (7 - 5 * nu))) :
    (1 - 2 * nu) * aa / 3 + 2 * (1 + nu) * bb / 3 = mm := by
  subst emm ebb eaa
  grind

/-- Half of 1 − 2ν times the difference between the loss rates of the Young and bulk moduli equals the drift rate of the Poisson ratio, 3(1 − ν²)(1 − 5ν)/(2(7 − 5ν)). -/
theorem poisson_drift_rate_from_loss_rates (nu aa ff mm : ℝ) (hnu : 0 < nu) (hne : 2 * (1 - 2 * nu) ≠ 0)
    (hne1 : 2 * (7 - 5 * nu) ≠ 0) (eaa : aa = 3 * (1 - nu) / (2 * (1 - 2 * nu)))
    (eff : ff = 3 * (1 - nu ^ 2) * (1 - 5 * nu) / (2 * (7 - 5 * nu)))
    (emm : mm = 2 + (5 * nu - 1) * (1 - 3 * nu) / (2 * (7 - 5 * nu))) :
    (1 - 2 * nu) * (mm - aa) / 2 = ff := by
  subst emm eff eaa
  grind

/-- Doubling the void radius and dividing the number of voids per unit volume by 8 leaves n·x³ unchanged, to which the volume fraction of these voids is proportional. -/
theorem void_volume_unchanged_by_magnification (x n : ℝ) (hx : 0 < x) (hn : 0 < n) :
    n / 8 * (2 * x) ^ 3 = n * x ^ 3 := by
  ring

/-- The ratio (2 − mm)/ff, which is the derivative of ln(E·e^(2t)) with respect to the Poisson ratio, equals −1/(3(1 − ν)) + 2/(3(1 + ν)) wherever the drift rate is not zero. -/
theorem log_modulus_slope_partial_fractions (nu ff mm : ℝ) (hnu : 0 < nu) (hne : 2 * (7 - 5 * nu) ≠ 0) (hne1 : ff ≠ 0)
    (hne2 : 3 * (1 - nu) ≠ 0)
    (eff : ff = 3 * (1 - nu ^ 2) * (1 - 5 * nu) / (2 * (7 - 5 * nu)))
    (emm : mm = 2 + (5 * nu - 1) * (1 - 3 * nu) / (2 * (7 - 5 * nu))) :
    (2 - mm) / ff = (-1) / (3 * (1 - nu)) + 2 / (3 * (1 + nu)) := by
  subst emm eff
  grind

/-- Where the drift rate of the Poisson ratio is not zero, its reciprocal dt/dν splits into partial fractions with the denominators 1 − ν, 1 + ν and 1 − 5ν. -/
theorem inverse_drift_rate_partial_fractions (nu ff : ℝ) (hnu : 0 < nu) (hne : 2 * (7 - 5 * nu) ≠ 0) (hne1 : ff ≠ 0)
    (hne2 : 4 * (1 - nu) ≠ 0) (hne3 : 4 * (1 - 5 * nu) ≠ 0)
    (eff : ff = 3 * (1 - nu ^ 2) * (1 - 5 * nu) / (2 * (7 - 5 * nu))) :
    1 / ff = 2 * ((-1) / (4 * (1 - nu)) + 1 / (1 + nu) + 25 / (4 * (1 - 5 * nu))) / 3 := by
  subst eff
  grind

end ElasticModuliOfASolidWith
